import Mathlib

/-!
# Electron scattering by point dipoles and radio-frequency power absorption

Electrons in an HCl plasma are modelled as scattering elastically, in the first Born approximation, from fixed, randomly oriented point dipoles. The Born amplitude involves the spherical Bessel function j₁(z) = sin z/z² − cos z/z, where z = qr is the wave-vector transfer times the distance from the dipole.

The electrons are Maxwellian at temperature Tₑ (in energy units), and x = E/Tₑ is their reduced energy. In a weak uniform field of angular frequency ω, their momentum-transfer collision frequency is ν = ωs/√x, so s is ν/ω at E = Tₑ. At fixed field amplitude and frequency, the absorbed power per electron is proportional to the integral over x > 0 of x² exp(−x) · s/(x + s²). The symbol lam is the factor by which a change of Tₑ, dipole moment, gas temperature or pressure multiplies s.
-/

open Real

namespace ElectronScatteringByPointDipolesAnd

/-- For z > 0, the derivative of −sin z/z is sin z/z² − cos z/z, the spherical Bessel function j₁(z). -/
theorem deriv_neg_sin_div_eq_spherical_bessel_j1 (z : ℝ) (hz : 0 < z) :
    deriv (fun z ↦ (-sin z) / z) z = sin z / z ^ 2 - cos z / z := by
  have hder : HasDerivAt (fun z ↦ (-sin z) / z) _ z :=
    (hasDerivAt_id' _).sin.fun_neg.fun_div (hasDerivAt_id' _) (by positivity)
  rw [hder.deriv]
  field_simp
  ring

/-- For positive x, s and lam, replacing s by lam·s multiplies the factor s/(x + s²) in the power absorbed at reduced energy x by lam·(x + s²)/(x + lam²·s²). -/
theorem power_contribution_ratio_under_collision_scaling (x s lam : ℝ) (hx : 0 < x) (hs : 0 < s) (hlam : 0 < lam) :
    lam * s / (x + lam ^ 2 * s ^ 2) / (s / (x + s ^ 2)) = lam * (x + s ^ 2) / (x + lam ^ 2 * s ^ 2) := by
  field_simp

end ElectronScatteringByPointDipolesAnd
